import Mathlib

/-!
# Freezing of a layer through an external thermal resistance

A liquid layer at its melting point freezes from the face x = 0, which is connected to a colder sink through a resistance that stores no heat. Heat flows along x only, the material properties are constant, and solid and liquid have equal density.

The deficit is the melting temperature minus the local temperature. D is the deficit of the sink where this is constant, r the area-specific external resistance (temperature difference divided by heat flux), k the conductivity of the solid, rho the density and L the latent heat per unit mass. X is the thickness of the solid, x the distance from the cold face and t the time since freezing began. front is the solid thickness at time t when sensible heat is neglected.

For a front moving at constant speed V, the sink temperature varies in time; a is the thermal diffusivity of the solid, so its specific heat is k/(rho·a).
-/

open Real

namespace FreezingOfALayerThroughAn

/-- For the linear deficit profile in a solid of thickness X, the conductive heat flux toward the cold face equals the flux through the external resistance. -/
theorem linear_profile_flux_eq_resistance_flux (x r k D X : ℝ) (hx : 0 < x) (hr : 0 < r) (hk : 0 < k) (hD : 0 < D) (hX : 0 < X) :
    (-k) * deriv (fun x ↦ D * (X - x) / (X + k * r)) x = (D - D * (X - 0) / (X + k * r)) / r := by
  have hder : HasDerivAt (fun x ↦ D * (X - x) / (X + k * r)) _ x :=
    (((hasDerivAt_id' _).const_sub X).const_mul D).div_const (X + k * r)
  rw [hder.deriv]
  field_simp
  ring

/-- The derivative of the linear deficit profile with respect to the solid thickness X, at a fixed position x, is D(kr + x)/(X + kr)². -/
theorem deriv_linear_profile_wrt_thickness (x r k D X : ℝ) (hx : 0 < x) (hr : 0 < r) (hk : 0 < k) (hD : 0 < D) (hX : 0 < X) :
    deriv (fun X ↦ D * (X - x) / (X + k * r)) X = D * (k * r + x) / (X + k * r) ^ 2 := by
  have hder : HasDerivAt (fun X ↦ D * (X - x) / (X + k * r)) _ X :=
    (((hasDerivAt_id' _).sub_const x).const_mul D).fun_div ((hasDerivAt_id' _).add_const (k * r)) (by positivity)
  rw [hder.deriv]
  ring

/-- The square-root expression for the solid thickness satisfies the growth law without sensible heat: the latent heat flux times the sum of the external resistance and the resistance of the solid equals the sink deficit D. -/
theorem front_satisfies_growth_law_without_sensible_heat (t r k rho L D front : ℝ) (ht : 0 < t) (hr : 0 < r) (hk : 0 < k) (hrho : 0 < rho)
    (hL : 0 < L) (hD : 0 < D)
    (efront : front = (-k) * r + √((k * r) ^ 2 + 2 * k * D * t / (rho * L))) :
    rho * L * (r + front / k) * deriv (fun t ↦ (-k) * r + √((k * r) ^ 2 + 2 * k * D * t / (rho * L))) t = D := by
  subst efront
  have hder : HasDerivAt (fun t ↦ (-k) * r + √((k * r) ^ 2 + 2 * k * D * t / (rho * L))) _ t :=
    (((((hasDerivAt_id' _).const_mul (2 * k * D)).div_const (rho * L)).const_add ((k * r) ^ 2)).sqrt (by positivity)).const_add ((-k) * r)
  rw [hder.deriv]
  field_simp
  ring

/-- For the exponential deficit profile behind a front moving at constant speed V, the deficit at the cold face plus r times the heat flux there equals the given closed expression in t. This sum is the sink deficit that the external resistance requires. -/
theorem sink_deficit_for_constant_front_speed (t r k rho L a V : ℝ) (ht : 0 < t) (hr : 0 < r) (hk : 0 < k) (hrho : 0 < rho)
    (hL : 0 < L) (ha : 0 < a) (hV : 0 < V) :
    L / (k / (rho * a)) * (exp (V * (V * t - 0) / a) - 1) - k * r * deriv (fun x ↦ L / (k / (rho * a)) * (exp (V * (V * t - x) / a) - 1)) 0 = L / (k / (rho * a)) * (exp (V ^ 2 * t / a) - 1) + rho * L * r * V * exp (V ^ 2 * t / a) := by
  have hder : HasDerivAt (fun x ↦ L / (k / (rho * a)) * (exp (V * (V * t - x) / a) - 1)) _ 0 :=
    (((((hasDerivAt_id' _).const_sub (V * t)).const_mul V).div_const a).exp.sub_const 1).const_mul (L / (k / (rho * a)))
  rw [hder.deriv]
  field_simp
  ring

end FreezingOfALayerThroughAn
